import Mathlib

/-!
# Thickness law of the conductance ratio of a magnetic tunnel junction

A magnetic tunnel junction conducts coherently through one barrier band between identical interfaces. The barrier has thickness w and decay constant sk; at transverse wavevector k the wave decays at rate q = √(sk² + k²). In the zone-centre model, each interface contributes a transmission factor sa for majority spins and sb·k² for minority spins, the barrier factor exp(−2qw) is approximated by exp(−2·sk·w)·exp(−k²/x) with x = sk/w, repeated reflections are neglected, and k covers the whole plane. The Landauer formula then gives the ratio of parallel to antiparallel conductance, R = (sa² + 2·sb²·x²)/(2·sa·sb·x), taken here as the starting point. The length y stands for 2·sb·sk/sa. To keep the full dispersion, one uses the variable s = 2w(q − sk), so that k² = (sk + s/(2w))² − sk². All variables in the theorems are positive.
-/

open Real

namespace ThicknessLawOfTheConductanceRatio

/-- The conductance ratio of the zone-centre model equals w/y + y/(2w) with y = 2·sb·sk/sa: a term proportional to the barrier thickness plus a term inversely proportional to it. -/
theorem conductance_ratio_eq_linear_plus_inverse_thickness (w sa sb sk : ℝ) (hw : 0 < w) (hsa : 0 < sa) (hsb : 0 < sb) (hsk : 0 < sk) :
    (sa ^ 2 + 2 * sb ^ 2 * (sk / w) ^ 2) / (2 * sa * sb * (sk / w)) = w / (2 * sb * sk / sa) + 2 * sb * sk / sa / (2 * w) := by
  field_simp

/-- The derivative of the model's conductance ratio w/y + y/(2w) with respect to the thickness w is 1/y − y/(2w²). -/
theorem deriv_conductance_ratio_wrt_thickness (w y : ℝ) (hw : 0 < w) (hy : 0 < y) :
    deriv (fun w ↦ w / y + y / (2 * w)) w = 1 / y - y / (2 * w ^ 2) := by
  have hder : HasDerivAt (fun w ↦ w / y + y / (2 * w)) _ w :=
    ((hasDerivAt_id' _).div_const y).fun_add ((hasDerivAt_const _ y).fun_div ((hasDerivAt_id' _).const_mul 2) (by positivity))
  rw [hder.deriv]
  ring

/-- At the thickness w = y/√2, the model's conductance ratio w/y + y/(2w) equals √2. -/
theorem conductance_ratio_eq_sqrt_two_at_y_div_sqrt_two (y : ℝ) (hy : 0 < y) :
    y / √2 / y + y / (2 * (y / √2)) = √2 := by
  field_simp
  rw [Real.sq_sqrt (by positivity)]
  ring

/-- With q = sk + s/(2w), the squared transverse wavevector k² = q² − sk² equals (sk/w)·s·(1 + s/(4·sk·w)). -/
theorem transverse_wavevector_sq_in_terms_of_s (w s sk : ℝ) (hw : 0 < w) (hs : 0 < s) (hsk : 0 < sk) :
    (sk + s / (2 * w)) ^ 2 - sk ^ 2 = sk / w * s * (1 + s / (4 * sk * w)) := by
  field_simp
  ring

/-- The derivative of the squared transverse wavevector k² = (sk + s/(2w))² − sk² with respect to s is (sk/w)·(1 + s/(2·sk·w)). -/
theorem deriv_transverse_wavevector_sq_wrt_s (w s sk : ℝ) (hw : 0 < w) (hs : 0 < s) (hsk : 0 < sk) :
    deriv (fun s ↦ (sk + s / (2 * w)) ^ 2 - sk ^ 2) s = sk / w * (1 + s / (2 * sk * w)) := by
  have hder : HasDerivAt (fun s ↦ (sk + s / (2 * w)) ^ 2 - sk ^ 2) _ s :=
    ((((hasDerivAt_id' _).div_const (2 * w)).const_add sk).fun_pow 2).sub_const (sk ^ 2)
  rw [hder.deriv]
  grind

end ThicknessLawOfTheConductanceRatio
